import Mathlib

/-!
# Peres–Mermin square: the sign of a table of values, a disturbed column and the scatter of recorded products

The Peres–Mermin square is a 3×3 array of two-qubit observables with outcomes ±1. Each run measures one row or column and records the product of its three outcomes: R₁, R₂, R₃ for rows, C₁, C₂, C₃ for columns. Their means form S = ⟨R₁⟩ + ⟨R₂⟩ + ⟨R₃⟩ + ⟨C₁⟩ + ⟨C₂⟩ − ⟨C₃⟩.

A noncontextual model preassigns each entry one value, shared by its row and column. These values are v1, …, v9, listed row by row. For the table of nine +1 values, dd is the probability that column 3 records the product −1 instead of +1, the other five products staying +1.

In a quantum model with readout errors and depolarisation, gg is the mean recorded product in each row and in columns 1 and 2; column 3 has mean −gg. All variables are real.
-/

open Real

namespace PeresMerminSquareTheSignOf

/-- For any 3×3 table of real values, the product R₁R₂R₃C₁C₂(−C₃) equals minus the square of the product of all nine values. -/
theorem signed_row_column_product_eq_neg_square (v1 v2 v3 v4 v5 v6 v7 v8 v9 : ℝ) :
    v1 * v2 * v3 * (v4 * v5 * v6) * (v7 * v8 * v9) * (v1 * v4 * v7) * (v2 * v5 * v8) * ((-v3) * v6 * v9) = -(v1 * v2 * v3 * v4 * v5 * v6 * v7 * v8 * v9) ^ 2 := by
  ring

/-- If five contexts each contribute +1 and column 3 records +1 with probability 1 − dd and −1 with probability dd > 0, then S = 4 + 2·dd. -/
theorem correlation_sum_with_flipped_third_column (dd : ℝ) (hdd : 0 < dd) :
    5 - ((1 - dd) * 1 + dd * (-1)) = 4 + 2 * dd := by
  ring

/-- A recorded product that is +1 with probability (1 + gg)/2 and −1 with probability (1 − gg)/2 has mean squared deviation 1 − gg² from its mean gg > 0. -/
theorem variance_of_recorded_product (gg : ℝ) (hgg : 0 < gg) :
    (1 + gg) / 2 * (1 - gg) ^ 2 + (1 - gg) / 2 * ((-1) - gg) ^ 2 = 1 - gg ^ 2 := by
  ring

end PeresMerminSquareTheSignOf
